# Screening leaves the Schwarzian of a regular LMTO potential function unchanged away from poles

If a parameter is read off from the curvature of an LMTO potential function, its value can change with the screening constant, although the atom is the same. The Schwarzian, a combination of the first three energy derivatives, does not change on any open energy window where the function is three times differentiable with non-zero slope and screening produces no pole.

```lean
import Mathlib

open Topology Filter

namespace LMTOPotentialFunction

noncomputable section

/-- The screening factor `1 / (1 - a P)` at energy `E`, meant for energies with `1 - a P ≠ 0`. -/
def factor (a : ℝ) (P : ℝ → ℝ) (E : ℝ) : ℝ := (1 - a * P E)⁻¹

/-- The screened potential function `P / (1 - a P)`, meant for energies with `1 - a P ≠ 0`. -/
def screened (a : ℝ) (P : ℝ → ℝ) (E : ℝ) : ℝ := P E / (1 - a * P E)

/-- The Schwarzian `P''' / P' - (3/2) (P'' / P')²`, meant for energies with `P' ≠ 0`. -/
def schwarzian (P : ℝ → ℝ) (E : ℝ) : ℝ :=
  deriv (deriv (deriv P)) E / deriv P E - 3 / 2 * (deriv (deriv P) E / deriv P E) ^ 2

/-- On the energy window `U` the function `P` is three times differentiable
and has non-zero slope. -/
structure RegularOn (P : ℝ → ℝ) (U : Set ℝ) : Prop where
  diff1 : ∀ E ∈ U, DifferentiableAt ℝ P E
  diff2 : ∀ E ∈ U, DifferentiableAt ℝ (deriv P) E
  diff3 : ∀ E ∈ U, DifferentiableAt ℝ (deriv (deriv P)) E
  slope : ∀ E ∈ U, deriv P E ≠ 0

/-- Successive screenings by `a` and `b` amount to one screening by `a + b`. -/
theorem screened_screened (a b : ℝ) (P : ℝ → ℝ) (E : ℝ) (hw : 1 - a * P E ≠ 0) :
    screened b (screened a P) E = screened (a + b) P E := by
  have h : 1 - b * (P E / (1 - a * P E)) = (1 - (a + b) * P E) / (1 - a * P E) := by
    rw [eq_div_iff hw, sub_mul, mul_assoc, div_mul_cancel₀ _ hw]
    ring
  unfold screened
  rw [h, div_div_div_cancel_right₀ hw]

/-- The screening factor `F` has energy derivative `a P' F²`. -/
theorem hasDerivAt_factor {a p E : ℝ} {P : ℝ → ℝ} (hP : HasDerivAt P p E)
    (hw : 1 - a * P E ≠ 0) :
    HasDerivAt (factor a P) (a * p * factor a P E ^ 2) E := by
  have h := ((hP.const_mul a).const_sub 1).inv hw
  refine h.congr_deriv ?_
  show -(-(a * p)) / (1 - a * P E) ^ 2 = a * p * ((1 - a * P E)⁻¹) ^ 2
  rw [neg_neg, div_eq_mul_inv, inv_pow]

/-- The screened potential function has slope `P' F²`, with `F` the screening factor. -/
theorem hasDerivAt_screened {a p E : ℝ} {P : ℝ → ℝ} (hP : HasDerivAt P p E)
    (hw : 1 - a * P E ≠ 0) :
    HasDerivAt (screened a P) (p * factor a P E ^ 2) E := by
  have hs : screened a P = fun x => P x * factor a P x := by
    funext x
    simp only [screened, factor, div_eq_mul_inv]
  have hF : factor a P E * (1 - a * P E) = 1 := inv_mul_cancel₀ hw
  rw [hs]
  refine (hP.fun_mul (hasDerivAt_factor hP hw)).congr_deriv ?_
  linear_combination (-(p * factor a P E)) * hF

/-- The second energy derivative of the screened function is `P'' F² + 2 a P'² F³`. -/
theorem hasDerivAt_deriv_screened {a : ℝ} {P : ℝ → ℝ} {U : Set ℝ} (hU : IsOpen U)
    (h : RegularOn P U) (hw : ∀ E ∈ U, 1 - a * P E ≠ 0) {E : ℝ} (hE : E ∈ U) :
    HasDerivAt (deriv (screened a P))
      (deriv (deriv P) E * factor a P E ^ 2
        + 2 * a * deriv P E ^ 2 * factor a P E ^ 3) E := by
  have hv := hasDerivAt_factor (h.diff1 E hE).hasDerivAt (hw E hE)
  have h2 := (h.diff2 E hE).hasDerivAt
  -- the slope formula holds in a neighbourhood, so it may be differentiated
  have heq : deriv (screened a P) =ᶠ[𝓝 E]
      fun x => deriv P x * (factor a P x * factor a P x) := by
    filter_upwards [hU.mem_nhds hE] with x hx
    rw [(hasDerivAt_screened (h.diff1 x hx).hasDerivAt (hw x hx)).deriv]
    ring
  refine ((h2.fun_mul (hv.fun_mul hv)).congr_of_eventuallyEq heq).congr_deriv ?_
  ring

/-- The third energy derivative of the screened function is
`P''' F² + 6 a P' P'' F³ + 6 a² P'³ F⁴`. -/
theorem hasDerivAt_deriv_deriv_screened {a : ℝ} {P : ℝ → ℝ} {U : Set ℝ} (hU : IsOpen U)
    (h : RegularOn P U) (hw : ∀ E ∈ U, 1 - a * P E ≠ 0) {E : ℝ} (hE : E ∈ U) :
    HasDerivAt (deriv (deriv (screened a P)))
      (deriv (deriv (deriv P)) E * factor a P E ^ 2
        + 6 * a * deriv P E * deriv (deriv P) E * factor a P E ^ 3
        + 6 * a ^ 2 * deriv P E ^ 3 * factor a P E ^ 4) E := by
  have hv := hasDerivAt_factor (h.diff1 E hE).hasDerivAt (hw E hE)
  have h2 := (h.diff2 E hE).hasDerivAt
  have h3 := (h.diff3 E hE).hasDerivAt
  have heq : deriv (deriv (screened a P)) =ᶠ[𝓝 E]
      fun x => deriv (deriv P) x * (factor a P x * factor a P x)
        + 2 * a * (deriv P x * deriv P x
          * (factor a P x * (factor a P x * factor a P x))) := by
    filter_upwards [hU.mem_nhds hE] with x hx
    rw [(hasDerivAt_deriv_screened hU h hw hx).deriv]
    ring
  have hd := (h3.fun_mul (hv.fun_mul hv)).fun_add
    (((h2.fun_mul h2).fun_mul (hv.fun_mul (hv.fun_mul hv))).const_mul (2 * a))
  refine (hd.congr_of_eventuallyEq heq).congr_deriv ?_
  ring

/-- On an open energy window where `1 - a P` has no zero, screening keeps the potential function
three times differentiable with non-zero slope and leaves its Schwarzian unchanged. -/
theorem schwarzian_screened {a : ℝ} {P : ℝ → ℝ} {U : Set ℝ} (hU : IsOpen U)
    (h : RegularOn P U) (hw : ∀ E ∈ U, 1 - a * P E ≠ 0) :
    RegularOn (screened a P) U ∧
      ∀ E ∈ U, schwarzian (screened a P) E = schwarzian P E := by
  have h1 := fun E (hE : E ∈ U) =>
    hasDerivAt_screened (h.diff1 E hE).hasDerivAt (hw E hE)
  have hF : ∀ E ∈ U, factor a P E ≠ 0 := fun E hE => inv_ne_zero (hw E hE)
  refine ⟨⟨fun E hE => (h1 E hE).differentiableAt,
    fun E hE => (hasDerivAt_deriv_screened hU h hw hE).differentiableAt,
    fun E hE => (hasDerivAt_deriv_deriv_screened hU h hw hE).differentiableAt,
    fun E hE => ?_⟩, fun E hE => ?_⟩
  · rw [(h1 E hE).deriv]
    exact mul_ne_zero (h.slope E hE) (pow_ne_zero 2 (hF E hE))
  · have hp := h.slope E hE
    have hf := hF E hE
    unfold schwarzian
    rw [(hasDerivAt_deriv_deriv_screened hU h hw hE).deriv,
      (hasDerivAt_deriv_screened hU h hw hE).deriv, (h1 E hE).deriv]
    -- all terms containing the screening constant cancel
    field_simp
    ring

/-- The third-order potential function `(E - C + p (E - ν)³) / Δ`, meant for `Δ ≠ 0`. -/
def thirdOrder (C Δ p ν : ℝ) : ℝ → ℝ := fun E => (E - C + p * (E - ν) ^ 3) / Δ

/-- The first three energy derivatives of the third-order potential function. -/
theorem thirdOrder_derivs (C Δ p ν : ℝ) :
    deriv (thirdOrder C Δ p ν) = (fun E => (1 + 3 * p * (E - ν) ^ 2) / Δ) ∧
    deriv (deriv (thirdOrder C Δ p ν)) = (fun E => 6 * p * (E - ν) / Δ) ∧
    deriv (deriv (deriv (thirdOrder C Δ p ν))) = (fun _ => 6 * p / Δ) := by
  have hx : ∀ E : ℝ, HasDerivAt (fun x => x - ν) 1 E :=
    fun E => (hasDerivAt_id' E).sub_const ν
  have d1 : deriv (thirdOrder C Δ p ν) = fun E => (1 + 3 * p * (E - ν) ^ 2) / Δ := by
    funext E
    have h3 : HasDerivAt (fun x => (x - ν) ^ 3) (3 * (E - ν) ^ 2) E := by
      simpa using (hx E).fun_pow 3
    have h := (((hasDerivAt_id' E).sub_const C).fun_add (h3.const_mul p)).div_const Δ
    refine (h.congr_deriv ?_).deriv
    ring
  have d2 : deriv (deriv (thirdOrder C Δ p ν)) = fun E => 6 * p * (E - ν) / Δ := by
    rw [d1]
    funext E
    have h2 : HasDerivAt (fun x => (x - ν) ^ 2) (2 * (E - ν)) E := by
      simpa using (hx E).fun_pow 2
    have h := ((h2.const_mul (3 * p)).const_add 1).div_const Δ
    refine (h.congr_deriv ?_).deriv
    ring
  refine ⟨d1, d2, ?_⟩
  rw [d2]
  funext E
  refine ((((hx E).const_mul (6 * p)).div_const Δ).congr_deriv ?_).deriv
  ring

/-- After any screening that is finite at `E = ν`, the third-order potential function
has Schwarzian `6 p` at that energy. -/
theorem schwarzian_screened_thirdOrder (a C Δ p ν : ℝ) (hΔ : Δ ≠ 0)
    (hw : 1 - a * thirdOrder C Δ p ν ν ≠ 0) :
    schwarzian (screened a (thirdOrder C Δ p ν)) ν = 6 * p := by
  obtain ⟨d1, d2, d3⟩ := thirdOrder_derivs C Δ p ν
  have hdiff : Differentiable ℝ (thirdOrder C Δ p ν) := by
    unfold thirdOrder
    fun_prop
  have hcont := hdiff.continuous
  -- the window where the slope and the screening denominator are both non-zero
  let U : Set ℝ := {E | 1 + 3 * p * (E - ν) ^ 2 ≠ 0} ∩ {E | 1 - a * thirdOrder C Δ p ν E ≠ 0}
  have hU : IsOpen U :=
    (isOpen_ne_fun (by fun_prop) continuous_const).inter
      (isOpen_ne_fun (by fun_prop) continuous_const)
  have hreg : RegularOn (thirdOrder C Δ p ν) U := by
    refine ⟨fun E _ => hdiff E, fun E _ => ?_, fun E _ => ?_, fun E hE => ?_⟩
    · rw [d1]
      fun_prop
    · rw [d2]
      fun_prop
    · rw [d1]
      exact div_ne_zero hE.1 hΔ
  have hν : ν ∈ U := ⟨by simp, hw⟩
  rw [(schwarzian_screened hU hreg (fun E hE => hE.2)).2 ν hν]
  unfold schwarzian
  rw [d3, d2, d1]
  simp [hΔ]

end

end LMTOPotentialFunction
```

```lean
#print axioms LMTOPotentialFunction.screened_screened
#print axioms LMTOPotentialFunction.schwarzian_screened
#print axioms LMTOPotentialFunction.schwarzian_screened_thirdOrder
```

```
'LMTOPotentialFunction.screened_screened' depends on axioms: [propext, Classical.choice, Quot.sound]
'LMTOPotentialFunction.schwarzian_screened' depends on axioms: [propext, Classical.choice, Quot.sound]
'LMTOPotentialFunction.schwarzian_screened_thirdOrder' depends on axioms: [propext, Classical.choice, Quot.sound]
```

## The invariant and its energy window

Let $P(E)$ be a real function of the energy $E$, and let $a$ be a real constant. Primes denote energy derivatives. The screened function and the Schwarzian are

$$S=\frac{P}{1-aP},\qquad \{P\}=\frac{P'''}{P'}-\frac32\left(\frac{P''}{P'}\right)^2 .$$

In the code these are `screened a P` and `schwarzian P`, with primes written as iterated `deriv`. The set `U` is the energy window, and `RegularOn P U` says that $P$ is three times differentiable with $P'\neq0$ at each of its energies. The hypothesis `hw` excludes zeros of $1-aP$ there.

The theorem `schwarzian_screened` concludes that $S$ is also regular on `U` and that $\{S\}=\{P\}$ at every energy in it. The window need not be the whole line, so it can be chosen to avoid the poles of $P$.

## One partial wave, one screening constant

In LMTO theory, $P$ describes how a partial wave in an atomic sphere matches the envelope functions outside. The constant $a$ selects another set of tail functions and does not depend on energy. A zero of $1-aP$ is a pole of the new potential function. The non-zero slope is assumed here, not derived from a radial equation; physically, it reflects the non-zero norm of the partial wave in its sphere. The model has a single scalar channel, so screening matrices that couple channels are not covered.

The function `thirdOrder` is the third-order form of $P$ in the nearly orthogonal representation, usually labelled $\gamma$; the constant $a$ is then counted from that representation:

$$P(E)=\frac{E-C+p(E-\nu)^3}{\Delta},\qquad \Delta\neq0.$$

Here $C$ is the band-centre parameter, $\Delta$ sets the band-width scale, $\nu$ is the expansion energy and $p$ measures the cubic correction. For this one-channel model, `schwarzian_screened_thirdOrder` gives $\{S\}(\nu)=6p$ whenever $1-aP(\nu)\neq0$, so an electronic-structure calculation can recover $p$ from any such representation.

## How the screening terms cancel

Write $F=1/(1-aP)$, which is `factor a P`. The chain rule gives $F'=aP'F^2$ (`hasDerivAt_factor`). Since $S=PF$,

$$S'=P'F+aPP'F^2=P'F^2\big[(1-aP)+aP\big]=P'F^2 .$$

In `hasDerivAt_screened`, `linear_combination` performs this simplification using $F(1-aP)=1$. Differentiating again,

$$S''=P''F^2+2P'FF'=P''F^2+2aP'^2F^3,$$

$$\begin{aligned}
S'''&=P'''F^2+2aP'P''F^3+4aP'P''F^3+6a^2P'^3F^4\\
&=P'''F^2+6aP'P''F^3+6a^2P'^3F^4 .
\end{aligned}$$

These are `hasDerivAt_deriv_screened` and `hasDerivAt_deriv_deriv_screened`. A formula can be differentiated only if it holds near $E$, not just at $E$. The openness of `U` supplies that neighbourhood, and `heq` records the equality on it.

Since $P'$ and $F$ are non-zero, so is $S'$, and division gives

$$\frac{S''}{S'}=\frac{P''}{P'}+2aP'F,\qquad
\frac{S'''}{S'}=\frac{P'''}{P'}+6aP''F+6a^2P'^2F^2,$$

$$\frac32\left(\frac{S''}{S'}\right)^2=\frac32\left(\frac{P''}{P'}\right)^2+6aP''F+6a^2P'^2F^2 .$$

Subtraction removes every term containing $a$; `field_simp` and `ring` carry out this algebra in the main theorem.

Treating $F$ as constant after the first derivative would give $S''=P''F^2$ and $S'''=P'''F^2$. Both are wrong in general, yet they lead to the same Schwarzian, so the correct final answer does not expose the error.

For the cubic model, `thirdOrder_derivs` yields $P'(\nu)=1/\Delta$, $P''(\nu)=0$ and $P'''(\nu)=6p/\Delta$, hence $\{P\}(\nu)=6p$. The proof chooses a window around $\nu$ that excludes zeros of $P'$ and of $1-aP$, then applies the invariance.

Finally, `screened_screened` shows that successive constants add. The Lean statement assumes only $1-aP\neq0$: where $1-(a+b)P=0$, both of its sides are divisions by zero, which Lean sets to 0. On paper, if $1-aP$ and $1-(a+b)P$ are both non-zero, then

$$\frac{S}{1-bS}=\frac{P/(1-aP)}{(1-aP-bP)/(1-aP)}=\frac{P}{1-(a+b)P}.$$

## A pole inside the window

Take $P(E)=E$, $a=1$ and the whole line as window. Then $P$ is regular everywhere, but $S=E/(1-E)$ has a pole at $E=1$. Without `hw`, the claim that $S$ is regular on the window is therefore false.
